import Mathlib

/-!
# Electrode–wafer voltages and pressure in a bipolar electrostatic chuck

A bipolar electrostatic chuck has two electrodes of equal area under a dielectric, with a gap between the dielectric and the wafer. The wafer is an equipotential, the fields are planar, and the dielectric neither conducts nor holds trapped charge. Gap and dielectric act as capacitors in series. The electric pressure towards an electrode is minus the derivative, with respect to the gap at fixed voltage, of half the capacitance per area times the voltage squared.

U is the voltage between one electrode and the wafer, g the gap, d the dielectric thickness, k the relative permittivity of the dielectric and e0 the vacuum permittivity. Vv is the full potential difference between the electrodes, and u is the potential midway between those of the electrodes minus the wafer potential. The two electrodes are thus at u + Vv/2 and u − Vv/2 relative to the wafer.
-/

open Real

namespace ElectrodeWaferVoltagesAndPressureIn

/-- Minus the derivative of e0·U²/(2(g + d/k)) with respect to the gap, at fixed voltage, is e0·U²/(2(g + d/k)²). This is the electric pressure towards the electrode. -/
theorem pressure_from_gap_derivative (U g d k e0 : ℝ) (hU : 0 < U) (hg : 0 < g) (hd : 0 < d) (hk : 0 < k) (he0 : 0 < e0) :
    -deriv (fun g ↦ e0 * U ^ 2 / (2 * (g + d / k))) g = e0 * U ^ 2 / (2 * (g + d / k) ^ 2) := by
  have hder : HasDerivAt (fun g ↦ e0 * U ^ 2 / (2 * (g + d / k))) _ g :=
    (hasDerivAt_const _ (e0 * U ^ 2)).fun_div (((hasDerivAt_id' _).add_const (d / k)).const_mul 2) (by positivity)
  rw [hder.deriv]
  field_simp
  ring

/-- The mean of the squared voltages between the two electrodes and the wafer is Vv²/4 + u². -/
theorem mean_sq_electrode_wafer_voltages (u Vv : ℝ) (hu : 0 < u) (hVv : 0 < Vv) :
    ((u + Vv / 2) ^ 2 + (u - Vv / 2) ^ 2) / 2 = Vv ^ 2 / 4 + u ^ 2 := by
  ring

/-- The squared voltages between the two electrodes and the wafer differ by 2·Vv·u. -/
theorem sub_sq_electrode_wafer_voltages (u Vv : ℝ) (hu : 0 < u) (hVv : 0 < Vv) :
    (u + Vv / 2) ^ 2 - (u - Vv / 2) ^ 2 = 2 * Vv * u := by
  ring

end ElectrodeWaferVoltagesAndPressureIn
